import Mathlib

/-!
# Step coverage in a two-cell hole with by-product inhibition

A precursor A enters a blind hole in steady, isothermal Knudsen flow; each molecule consumed releases ν molecules of B. The wall reaction rate is κpA/(1 + K·pB), with partial pressures pA, pB (reservoir values pA0, pB0), rate constant κ and inhibition constant K. At depletion y = 1 − pA/pA0, this rate is proportional to f(y) = (1 − y)/(1 + bb·y), where bb = Kν√(MB/MA)·pA0/(1 + K·pB0) and MA, MB are molecular masses.

The hole is modelled as two cells of equal wall area, the lower link having half the upper link's conductance. The upper cell's depletion is x and the lower cell's is u·x. The step coverage is s = f(u·x)/f(x), the lower rate divided by the upper. The flow balances give u = (1 + 3s)/(1 + s); the theorems treat u, bb, s and x as arbitrary positive reals.
-/

open Real

namespace StepCoverageInATwoCell

/-- The difference of the two sides of the step-coverage condition s(1 − x)(1 + bb·u·x) = (1 − u·x)(1 + bb·x) equals bb·u(1 − s)x² + b·x − (1 − s), a quadratic in the upper cell's depletion x, where b = u − s + bb(s·u − 1). -/
theorem coverage_condition_expands_to_quadratic (u bb s x : ℝ) (hu : 0 < u) (hbb : 0 < bb) (hs : 0 < s) (hx : 0 < x) :
    s * (1 - x) * (1 + bb * u * x) - (1 - u * x) * (1 + bb * x) = bb * u * (1 - s) * x ^ 2 + (u - s + bb * (s * u - 1)) * x - (1 - s) := by
  ring

/-- At x = 1/u, where the precursor in the lower cell is fully depleted, the step-coverage quadratic takes the value s(1 − 1/u)(1 + bb). -/
theorem coverage_quadratic_at_full_lower_cell_depletion (u bb s : ℝ) (hu : 0 < u) (hbb : 0 < bb) (hs : 0 < s) :
    bb * u * (1 - s) * (1 / u) ^ 2 + (u - s + bb * (s * u - 1)) * (1 / u) - (1 - s) = s * (1 - 1 / u) * (1 + bb) := by
  field_simp
  ring

end StepCoverageInATwoCell
